import Mathlib

/-!
# Rotation traces and net charges of crystal flakes

Flakes of two-dimensional crystals of spinless electrons with time-reversal symmetry have twofold or sixfold rotation symmetry, with nu2 or nu6 filled bands. Rotation traces over the flake's filled states, t21 (twofold, 180°) and t61, t62, t63 (sixfold, 60°, 120°, 180°), are assumed to follow from bulk eigenvalues.

Numbers of filled bulk states: g1, g2 at Γ with 180° eigenvalue 1, −1; x1, y1, m1 at X, Y, M with 180° eigenvalue 1; k1 at K with 120° eigenvalue 1; q0, q3 at Γ with 60° eigenvalue 1, −1; q1, q2 at Γ with each of exp(±iπ/3), each of exp(±2πi/3).

The charges belong to triangular breathing kagome flakes with n cells per side, no hopping within cells and ionic charge −e per cell (e: electron charge). Layer 2 has layer 1's lattice turned by 180°, cut to the same triangle of cells.
-/

open Real

namespace RotationTracesAndNetChargesOf

/-- The trace of the 180° rotation over the filled states of the twofold flake is half of −[X] − [Y] + [M]. Each bracket is the number of filled states with eigenvalue 1 at that momentum minus the number at Γ. -/
theorem twofold_trace_eq_rotation_invariants (g1 g2 m1 x1 y1 nu2 t21 : ℝ) (enu2 : nu2 = g1 + g2)
    (et21 : t21 = (2 * g1 - nu2 - (2 * x1 - nu2) - (2 * y1 - nu2) + (2 * m1 - nu2)) / 4) :
    t21 = ((-(x1 - g1)) - (y1 - g1) + (m1 - g1)) / 2 := by
  subst et21 enu2
  ring

/-- The number of filled bands plus the five traces of the nontrivial sixfold rotations, with those for 60° and 120° counted twice, equals 6 q0 + 2[K] + (3/2)[M]. Here [K] and [M] are the numbers of filled states with eigenvalue 1 under the 120° rotation at K and the 180° rotation at M, each minus the corresponding number at Γ. -/
theorem sixfold_trace_sum_eq_rotation_invariants (m1 k1 q0 q1 q2 q3 nu6 t61 t62 t63 : ℝ) (enu6 : nu6 = q0 + 2 * q1 + 2 * q2 + q3)
    (et61 : t61 = q0 + q1 - q2 - q3)
    (et62 : t62 = (q0 + q3 - q1 - q2 + 2 * (k1 - (nu6 - k1) / 2)) / 3)
    (et63 : t63 = (q0 + 2 * q2 - 2 * q1 - q3 + 3 * (2 * m1 - nu6)) / 4) :
    nu6 + 2 * t61 + 2 * t62 + t63 = 6 * q0 + 2 * (k1 - q0 - q3) + 3 * (m1 - q0 - 2 * q2) / 2 := by
  subst et63 et62 et61 enu6
  ring

/-- With one electron on each of the (n − 1)(n − 2)/2 trimers and 3(n − 1) dimers, and n(n + 1)/2 cells with their ions, layer 1 has net charge n − 2 in units of e. -/
theorem layer_one_net_charge (n : ℝ) (hn : 0 < n) :
    (n - 1) * (n - 2) / 2 + 3 * (n - 1) - n * (n + 1) / 2 = n - 2 := by
  ring

/-- With one electron on each of the n(n − 1)/2 trimers, and n(n + 1)/2 cells with their ions, layer 2 has net charge −n in units of e. -/
theorem layer_two_net_charge (n : ℝ) (hn : 0 < n) :
    n * (n - 1) / 2 - n * (n + 1) / 2 = -n := by
  ring

end RotationTracesAndNetChargesOf
